import Mathlib

/-!
# Gaussian laser pulse on a film: mark radius and local fluence

A laser pulse of energy En hits a model film, such as Sb₂Te₃. The beam is Gaussian, and w is its 1/e² intensity radius at the film. At distance rho from the axis, the incident fluence is F = [2·En/(π·w²)]·exp(−2·rho²/w²). A point switches exactly when F reaches or exceeds a threshold fluence Ft, which does not depend on w. Heating is local, with no lateral heat flow.

For En at or above the threshold energy π·w²·Ft/2, the switched mark is a disc. Setting F = Ft at its rim gives its squared radius, r² = (w²/2)·ln[2·En/(π·w²·Ft)]. The theorems take these expressions for F and r² as given, with all variables positive. In them, log is the natural logarithm, and a variable times the derivative with respect to it is the derivative with respect to that variable's logarithm.
-/

open Real

namespace GaussianLaserPulseOnAFilm

/-- At fixed spot radius w and threshold fluence Ft, the expression (w²/2)·ln[2·En/(π·w²·Ft)], which is the squared mark radius above threshold, has slope w²/2 with respect to ln En. -/
theorem squared_mark_radius_slope_in_log_energy (w En Ft : ℝ) (hw : 0 < w) (hEn : 0 < En) (hFt : 0 < Ft) :
    En * deriv (fun En ↦ w ^ 2 / 2 * log (2 * En / (π * w ^ 2 * Ft))) En = w ^ 2 / 2 := by
  have hder : HasDerivAt (fun En ↦ w ^ 2 / 2 * log (2 * En / (π * w ^ 2 * Ft))) _ En :=
    ((((hasDerivAt_id' _).const_mul 2).div_const (π * w ^ 2 * Ft)).log (by positivity)).const_mul (w ^ 2 / 2)
  rw [hder.deriv]
  field_simp

/-- At fixed pulse energy En and fixed distance rho from the axis, the Gaussian fluence F varies with the spot radius w as d ln F/d ln w = 4·rho²/w² − 2. -/
theorem log_fluence_slope_in_log_spot_radius (rho w En : ℝ) (hrho : 0 < rho) (hw : 0 < w) (hEn : 0 < En) :
    w * deriv (fun w ↦ log (2 * En / (π * w ^ 2) * exp ((-2) * rho ^ 2 / w ^ 2))) w = 4 * rho ^ 2 / w ^ 2 - 2 := by
  have hder : HasDerivAt (fun w ↦ log (2 * En / (π * w ^ 2) * exp ((-2) * rho ^ 2 / w ^ 2))) _ w :=
    (((hasDerivAt_const _ (2 * En)).fun_div (((hasDerivAt_id' _).fun_pow 2).const_mul π) (by positivity)).fun_mul ((hasDerivAt_const _ ((-2) * rho ^ 2)).fun_div ((hasDerivAt_id' _).fun_pow 2) (by positivity)).exp).log (by positivity)
  rw [hder.deriv]
  field_simp
  ring

end GaussianLaserPulseOnAFilm
